import Mathlib

/-!
# Ion transport near a cathode at the limiting current

A cathode at x = 0 consumes only the cations of a dilute, ideal 1:1 salt solution. Transport is steady, one-dimensional and convection-free across a diffusion layer of thickness Ls. Each ion has bulk number density cs; Ds is the cation diffusion coefficient, and Nlim = 2·Ds·cs/Ls the limiting cation flux towards the cathode. With dimensionless potential ψ = eφ/(k_BT), ion densities c₊, c₋ and primes denoting d/dx, the Nernst–Planck equations read c₊′+c₊ψ′ = Nlim/Ds and c₋′−c₋ψ′ = 0. Poisson's equation is c₊−c₋ = −2·lam²·cs·ψ″, where lam is the bulk Debye length. Et is a trial profile for ψ′, Qt the corresponding c₊−c₋, and ss an integration constant with the dimension of length. Finally, p and q are two values of the scaled gradient F = δψ′, which obeys d²F/dX² = F³/2+XF−1, with δ = (lam²·Ls)^(1/3) and X = (x−ss)/δ.
-/

open Real

namespace IonTransportNearACathodeAt

/-- For x > 0, the neutral concentration cs·x/Ls and the potential ψ = ln(x/Ls) satisfy the cation Nernst–Planck equation at the limiting flux Nlim. -/
theorem neutral_solution_satisfies_cation_equation (x Ls cs Ds Nlim : ℝ) (hx : 0 < x) (hLs : 0 < Ls) (hcs : 0 < cs) (hDs : 0 < Ds)
    (eNlim : Nlim = 2 * Ds * cs / Ls) :
    deriv (fun x ↦ cs * x / Ls) x + cs * x / Ls * deriv (fun x ↦ log (x / Ls)) x = Nlim / Ds := by
  subst eNlim
  have hder1 : HasDerivAt (fun x ↦ cs * x / Ls) _ x :=
    ((hasDerivAt_id' _).const_mul cs).div_const Ls
  have hder2 : HasDerivAt (fun x ↦ log (x / Ls)) _ x :=
    ((hasDerivAt_id' _).div_const Ls).log (by positivity)
  rw [hder1.deriv, hder2.deriv]
  field_simp
  ring

/-- For x > 0, the neutral concentration cs·x/Ls and the potential ψ = ln(x/Ls) satisfy the anion Nernst–Planck equation with zero flux: diffusion and migration cancel. -/
theorem neutral_solution_has_zero_anion_flux (x Ls cs : ℝ) (hx : 0 < x) (hLs : 0 < Ls) (hcs : 0 < cs) :
    deriv (fun x ↦ cs * x / Ls) x - cs * x / Ls * deriv (fun x ↦ log (x / Ls)) x = 0 := by
  have hder1 : HasDerivAt (fun x ↦ cs * x / Ls) _ x :=
    ((hasDerivAt_id' _).const_mul cs).div_const Ls
  have hder2 : HasDerivAt (fun x ↦ log (x / Ls)) _ x :=
    ((hasDerivAt_id' _).div_const Ls).log (by positivity)
  rw [hder1.deriv, hder2.deriv]
  field_simp
  ring

/-- For the particular trial gradient Et = exp(−x) + x², with Qt given by Poisson's equation, the total density c₊ + c₋ = lam²·cs·Et² + 2·cs·(x − ss)/Ls satisfies the summed Nernst–Planck equation (c₊ + c₋)′ + Qt·Et = 2·cs/Ls for x > 0. -/
theorem first_integral_satisfies_summed_equation_for_trial_gradient (x Ls lam cs ss Et Qt : ℝ) (hx : 0 < x) (hLs : 0 < Ls) (hlam : 0 < lam) (hcs : 0 < cs)
    (hss : 0 < ss) (eEt : Et = exp (-x) + x ^ 2)
    (eQt : Qt = (-2) * lam ^ 2 * cs * deriv (fun x ↦ exp (-x) + x ^ 2) x) :
    deriv (fun x ↦ lam ^ 2 * cs * (exp (-x) + x ^ 2) ^ 2 + 2 * cs * (x - ss) / Ls) x + Qt * Et = 2 * cs / Ls := by
  subst eQt eEt
  have hder1 : HasDerivAt (fun x ↦ lam ^ 2 * cs * (exp (-x) + x ^ 2) ^ 2 + 2 * cs * (x - ss) / Ls) _ x :=
    ((((hasDerivAt_id' _).fun_neg.exp.fun_add ((hasDerivAt_id' _).fun_pow 2)).fun_pow 2).const_mul (lam ^ 2 * cs)).fun_add ((((hasDerivAt_id' _).sub_const ss).const_mul (2 * cs)).div_const Ls)
  have hder2 : HasDerivAt (fun x ↦ exp (-x) + x ^ 2) _ x :=
    (hasDerivAt_id' _).fun_neg.exp.fun_add ((hasDerivAt_id' _).fun_pow 2)
  rw [hder1.deriv, hder2.deriv]
  ring

/-- For two positive values p and q of the scaled gradient, the difference of the cubic terms, (p³ − q³)/2, equals p − q times half the sum of squares (p + q/2)² + 3q²/4. -/
theorem cubic_term_difference_factors_with_sum_of_squares (p q : ℝ) (hp : 0 < p) (hq : 0 < q) :
    (p ^ 3 - q ^ 3) / 2 = (p - q) * ((p + q / 2) ^ 2 + 3 * q ^ 2 / 4) / 2 := by
  ring

end IonTransportNearACathodeAt
